import Mathlib

/-!
# Uniform base quenching in a photoresist: log-slope amplification and edge position

Exposure of a resist generates the gross acid concentration hs. A uniform base of initial concentration Qs neutralises the acid one-to-one, irreversibly and without diffusion, with second-order rate constant k. At time t the remaining acid concentration is ut and the remaining base concentration is ut − (hs − Qs). After complete neutralisation the net acid is hs − Qs where hs > Qs, so its spatial log-slope is that of the gross acid times the amplification factor hs/(hs − Qs).

The developed edge lies where the net acid equals the threshold an. The edge theorems take an exponential gross profile dose·g0·exp(−x/el), with position x, dose factor dose, image amplitude g0 and decay length el, so the gross log-slope is −1/el. The edge is then at x = el·log(dose·g0/(an + Qs)), and q = Qs/(an + Qs) is the ratio of base to gross acid there.
-/

open Real

namespace UniformBaseQuenchingInAPhotoresist

/-- Where its denominator is nonzero, ut = (hs − Qs)/(1 − (Qs/hs)·exp(−k(hs − Qs)t)) satisfies the second-order rate equation: its time derivative is −k times the remaining acid ut times the remaining base ut − (hs − Qs). -/
theorem remaining_acid_satisfies_rate_equation (Qs hs k t ut : ℝ) (hQs : 0 < Qs) (hhs : 0 < hs) (hk : 0 < k) (ht : 0 < t)
    (hne : 1 - Qs / hs * exp ((-k) * (hs - Qs) * t) ≠ 0)
    (eut : ut = (hs - Qs) / (1 - Qs / hs * exp ((-k) * (hs - Qs) * t))) :
    deriv (fun t ↦ (hs - Qs) / (1 - Qs / hs * exp ((-k) * (hs - Qs) * t))) t = (-k) * ut * (ut - (hs - Qs)) := by
  subst eut
  have hder : HasDerivAt (fun t ↦ (hs - Qs) / (1 - Qs / hs * exp ((-k) * (hs - Qs) * t))) _ t :=
    (hasDerivAt_const _ (hs - Qs)).fun_div ((((hasDerivAt_id' _).const_mul ((-k) * (hs - Qs))).exp.const_mul (Qs / hs)).const_sub 1) hne
  rw [hder.deriv]
  grind

/-- At fixed base concentration and for hs ≠ Qs, the derivative of the amplification factor hs/(hs − Qs) with respect to the gross acid concentration is −Qs/(hs − Qs)². -/
theorem amplification_factor_deriv_gross_acid (Qs hs : ℝ) (hQs : 0 < Qs) (hhs : 0 < hs) (hne : hs - Qs ≠ 0) (hne1 : (hs - Qs) ^ 2 ≠ 0) :
    deriv (fun hs ↦ hs / (hs - Qs)) hs = (-Qs) / (hs - Qs) ^ 2 := by
  have hder : HasDerivAt (fun hs ↦ hs / (hs - Qs)) _ hs :=
    (hasDerivAt_id' _).fun_div ((hasDerivAt_id' _).sub_const Qs) hne
  rw [hder.deriv]
  ring

/-- For the exponential profile, the derivative of the edge position with respect to the logarithm of the threshold is −el·(1 − q), with q = Qs/(an + Qs). -/
theorem edge_sensitivity_to_threshold (Qs an el g0 dose : ℝ) (hQs : 0 < Qs) (han : 0 < an) (hel : 0 < el) (hg0 : 0 < g0)
    (hdose : 0 < dose) :
    an * deriv (fun an ↦ el * log (dose * g0 / (an + Qs))) an = (-el) * (1 - Qs / (an + Qs)) := by
  have hder : HasDerivAt (fun an ↦ el * log (dose * g0 / (an + Qs))) _ an :=
    (((hasDerivAt_const _ (dose * g0)).fun_div ((hasDerivAt_id' _).add_const Qs) (by positivity)).log (by positivity)).const_mul el
  rw [hder.deriv]
  field_simp
  ring

/-- For the exponential profile, the derivative of the edge position with respect to the logarithm of the base concentration is −el·q, with q = Qs/(an + Qs). -/
theorem edge_sensitivity_to_base_loading (Qs an el g0 dose : ℝ) (hQs : 0 < Qs) (han : 0 < an) (hel : 0 < el) (hg0 : 0 < g0)
    (hdose : 0 < dose) :
    Qs * deriv (fun Qs ↦ el * log (dose * g0 / (an + Qs))) Qs = (-el) * Qs / (an + Qs) := by
  have hder : HasDerivAt (fun Qs ↦ el * log (dose * g0 / (an + Qs))) _ Qs :=
    (((hasDerivAt_const _ (dose * g0)).fun_div ((hasDerivAt_id' _).const_add an) (by positivity)).log (by positivity)).const_mul el
  rw [hder.deriv]
  field_simp
  ring

/-- For the exponential profile, the derivative of the edge position with respect to the logarithm of the dose equals the decay length el, whatever the base concentration. -/
theorem edge_sensitivity_to_dose_eq_decay_length (Qs an el g0 dose : ℝ) (hQs : 0 < Qs) (han : 0 < an) (hel : 0 < el) (hg0 : 0 < g0)
    (hdose : 0 < dose) :
    dose * deriv (fun dose ↦ el * log (dose * g0 / (an + Qs))) dose = el := by
  have hder : HasDerivAt (fun dose ↦ el * log (dose * g0 / (an + Qs))) _ dose :=
    ((((hasDerivAt_id' _).mul_const g0).div_const (an + Qs)).log (by positivity)).const_mul el
  rw [hder.deriv]
  field_simp

end UniformBaseQuenchingInAPhotoresist
